import Mathlib

/-!
# Two calculus steps for Born scattering by a screened point charge

A point charge Ze in an electron gas is screened in the linear Thomas–Fermi approximation, with screening wave number mu. It scatters electrons of Fermi wave number k_F through the angle θ. Here s = sin²(θ/2) and ys = mu²/(4k_F²). In the first Born approximation, the transport cross section is proportional to the integral of s/(s + ys)² over s from 0 to 1.

The second Born forward amplitude contains the self-convolution of U = 2mV/ħ², where V is the electron's potential energy and m its mass; r is the distance between the two scattering points. The Fourier transform of U is −(8πZ/a₀)/(q² + mu²), with q the wave number transfer and a₀ the Bohr radius. The function exp(−mu·r)/(4πr) has transform 1/(q² + mu²), so the convolution is −(8πZ/a₀)² times its derivative with respect to mu². The factor Z²/a₀² is omitted below.
-/

open Real

namespace TwoCalculusStepsForBornScattering

/-- For positive s and ys, the derivative of ln(s + ys) + ys/(s + ys) with respect to s is s/(s + ys)², the integrand of the transport cross section. -/
theorem transport_integrand_antiderivative (s ys : ℝ) (hs : 0 < s) (hys : 0 < ys) :
    deriv (fun s ↦ log (s + ys) + ys / (s + ys)) s = s / (s + ys) ^ 2 := by
  have hder : HasDerivAt (fun s ↦ log (s + ys) + ys / (s + ys)) _ s :=
    (((hasDerivAt_id' _).add_const ys).log (by positivity)).fun_add ((hasDerivAt_const _ ys).fun_div ((hasDerivAt_id' _).add_const ys) (by positivity))
  rw [hder.deriv]
  field_simp
  ring

/-- For positive mu and r, −(8π)² times the derivative of the Yukawa function exp(−mu·r)/(4πr) with respect to mu², written as the derivative with respect to mu divided by 2·mu, equals 8π·exp(−mu·r)/mu. -/
theorem yukawa_derivative_in_squared_screening_wave_number (mu r : ℝ) (hmu : 0 < mu) (hr : 0 < r) :
    (-(8 * π) ^ 2) * deriv (fun mu ↦ exp ((-mu) * r) / (4 * π * r)) mu / (2 * mu) = 8 * π * exp ((-mu) * r) / mu := by
  have hder : HasDerivAt (fun mu ↦ exp ((-mu) * r) / (4 * π * r)) _ mu :=
    ((hasDerivAt_id' _).fun_neg.mul_const r).exp.div_const (4 * π * r)
  rw [hder.deriv]
  field_simp
  ring

end TwoCalculusStepsForBornScattering
